import Mathlib

/-!
# Enthalpy and entropy of an undercooled melt during recalescence

A crystal grows in a melt film undercooled from its melting point tm to the initial temperature t0, and the latent heat warms the film (recalescence). Pressure is constant, the film temperature tt is uniform, and interface energies are omitted. x is the solid mole fraction, hs the molar latent heat at tm, and cs the temperature-independent molar heat capacity of both phases. All are taken positive, and temperatures are absolute.

Measured from the solid at tm, the molar enthalpy and entropy are taken as
h = (1 − x)·hs + cs·(tt − tm),
s = (1 − x)·hs/tm + cs·ln(tt/tm).
The initially all-liquid film has undercooling tm − t0 and enthalpy hs − cs·(tm − t0). By the first law, the drop in h is the heat given off per mole. The adiabatic path is tt = t0 + x·hs/cs, and hs/cs is the hypercooling limit.
-/

open Real

namespace EnthalpyAndEntropyOfAnUndercooled

/-- At fixed solid fraction, the molar entropy and enthalpy of the two-phase film satisfy tt·∂s/∂tt = ∂h/∂tt. -/
theorem temperature_mul_entropy_deriv_eq_enthalpy_deriv (x hs cs tm tt : ℝ) (hx : 0 < x) (hhs : 0 < hs) (hcs : 0 < cs) (htm : 0 < tm)
    (htt : 0 < tt) :
    tt * deriv (fun tt ↦ (1 - x) * hs / tm + cs * log (tt / tm)) tt = deriv (fun tt ↦ (1 - x) * hs + cs * (tt - tm)) tt := by
  have hder1 : HasDerivAt (fun tt ↦ (1 - x) * hs / tm + cs * log (tt / tm)) _ tt :=
    ((((hasDerivAt_id' _).div_const tm).log (by positivity)).const_mul cs).const_add ((1 - x) * hs / tm)
  have hder2 : HasDerivAt (fun tt ↦ (1 - x) * hs + cs * (tt - tm)) _ tt :=
    (((hasDerivAt_id' _).sub_const tm).const_mul cs).const_add ((1 - x) * hs)
  rw [hder1.deriv, hder2.deriv]
  field_simp

/-- The drop in molar enthalpy from the initial melt to the state with solid fraction x and temperature tt equals the released latent heat x·hs minus the sensible heat cs·(tt − t0). -/
theorem enthalpy_drop_eq_latent_minus_sensible_heat (x hs cs tm t0 tt : ℝ) (hx : 0 < x) (hhs : 0 < hs) (hcs : 0 < cs) (htm : 0 < tm)
    (ht0 : 0 < t0) (htt : 0 < tt) :
    hs - cs * (tm - t0) - ((1 - x) * hs + cs * (tt - tm)) = x * hs - cs * (tt - t0) := by
  ring

/-- At solid fraction x and temperature t0 + x·hs/cs, the molar enthalpy of the film equals that of the initial undercooled melt. -/
theorem enthalpy_conserved_on_adiabatic_path (x hs cs tm t0 : ℝ) (hx : 0 < x) (hhs : 0 < hs) (hcs : 0 < cs) (htm : 0 < tm)
    (ht0 : 0 < t0) :
    (1 - x) * hs + cs * (t0 + x * hs / cs - tm) = hs - cs * (tm - t0) := by
  field_simp
  ring

/-- Along the adiabatic path tt = t0 + x·hs/cs, the derivative of the molar entropy with respect to the solid fraction x is hs·(1/tt − 1/tm). -/
theorem entropy_deriv_along_adiabatic_path (x hs cs tm t0 : ℝ) (hx : 0 < x) (hhs : 0 < hs) (hcs : 0 < cs) (htm : 0 < tm)
    (ht0 : 0 < t0) :
    deriv (fun x ↦ (1 - x) * hs / tm + cs * log ((t0 + x * hs / cs) / tm)) x = hs * (1 / (t0 + x * hs / cs) - 1 / tm) := by
  have hder : HasDerivAt (fun x ↦ (1 - x) * hs / tm + cs * log ((t0 + x * hs / cs) / tm)) _ x :=
    ((((hasDerivAt_id' _).const_sub 1).mul_const hs).div_const tm).fun_add (((((((hasDerivAt_id' _).mul_const hs).div_const cs).const_add t0).div_const tm).log (by positivity)).const_mul cs)
  rw [hder.deriv]
  field_simp
  ring

/-- At x = 1, the temperature on the adiabatic path equals the melting point minus the difference between the undercooling tm − t0 and the hypercooling limit hs/cs. -/
theorem adiabatic_temperature_at_full_solidification (hs cs tm t0 : ℝ) (hhs : 0 < hs) (hcs : 0 < cs) (htm : 0 < tm) (ht0 : 0 < t0) :
    t0 + 1 * hs / cs = tm - (tm - t0 - hs / cs) := by
  ring

end EnthalpyAndEntropyOfAnUndercooled
